import Mathlib

/-!
# Passivation of P_b centres at the Si–SiO₂ interface: survival probability and energy front

Hydrogen annealing passivates bare P_b centres at the Si–SiO₂ interface by P_b + H₂ → P_bH + H. A site with activation energy E reacts with probability k₀[H₂] exp(−E/(k_BT)) per unit time, where k₀ is the same for all sites. Temperature T and concentration [H₂] are constant, passivated sites do not dissociate, and all sites are bare at time zero.

In the first theorem, v is the anneal time, q = k₀[H₂], and x = E/(k_BT). In the second, x = (E − E₀)/(k_BT) is the site energy measured from E₀ = k_BT ln(k₀[H₂]t) in units of k_BT, at a fixed anneal time t. The probability that a site is still bare is exp(−q v exp(−x)) in the first notation and exp(−exp(−x)) in the second.
-/

open Real

namespace PassivationOfPBCentresAt

/-- The time derivative of the probability that a site is still bare equals −q exp(−x) times that probability. -/
theorem survival_probability_satisfies_rate_equation (x q v : ℝ) (hx : 0 < x) (hq : 0 < q) (hv : 0 < v) :
    deriv (fun v ↦ exp ((-q) * v * exp (-x))) v = (-q) * exp (-x) * exp ((-q) * v * exp (-x)) := by
  have hder : HasDerivAt (fun v ↦ exp ((-q) * v * exp (-x))) _ v :=
    (((hasDerivAt_id' _).const_mul (-q)).mul_const (exp (-x))).exp
  rw [hder.deriv]
  ring

/-- For site energies above E₀, the derivative of the survival probability with respect to the scaled energy x is the Gumbel density exp(−x) exp(−exp(−x)). -/
theorem deriv_survival_probability_eq_gumbel_density (x : ℝ) (hx : 0 < x) :
    deriv (fun x ↦ exp (-exp (-x))) x = exp (-x) * exp (-exp (-x)) := by
  have hder : HasDerivAt (fun x ↦ exp (-exp (-x))) _ x :=
    (hasDerivAt_id' _).fun_neg.exp.fun_neg.exp
  rw [hder.deriv]
  ring

end PassivationOfPBCentresAt
